import Mathlib

/-!
# Absorption of light in films of tin-oxo cages with organic groups

A film consists of tin-oxo cages, each with a core and x organic groups of one kind; x is treated as continuous. Light is attenuated by absorption alone, exponentially with depth. Cross sections add, volumes add, and the core is the same in all films.

g0 and g1 are the absorption cross sections of the core and of one group, w0 and w1 their volumes. The absorption coefficient of the film is then (g0 + x·g1)/(w0 + x·w1); those of the core and of the groups alone are g0/w0 and g1/w1.

y1 and y2 are the film volumes per cage with 4 and with 12 butyl groups. The halfway number w0/w1 is the number of groups per cage at which groups and core fill equal volumes. For butyl it is 4(3·y1 − y2)/(y2 − y1).
-/

open Real

namespace AbsorptionOfLightInFilmsOf

/-- The derivative of the film's absorption coefficient with respect to the number of groups per cage is the absorption coefficient of the groups minus that of the core, times the volumes of the core and of one group, divided by the square of the film volume per cage. -/
theorem deriv_absorption_coefficient_wrt_group_number (x g0 g1 w0 w1 : ℝ) (hx : 0 < x) (hg0 : 0 < g0) (hg1 : 0 < g1) (hw0 : 0 < w0)
    (hw1 : 0 < w1) :
    deriv (fun x ↦ (g0 + x * g1) / (w0 + x * w1)) x = w0 * w1 * (g1 / w1 - g0 / w0) / (w0 + x * w1) ^ 2 := by
  have hder : HasDerivAt (fun x ↦ (g0 + x * g1) / (w0 + x * w1)) _ x :=
    (((hasDerivAt_id' _).mul_const g1).const_add g0).fun_div (((hasDerivAt_id' _).mul_const w1).const_add w0) (by positivity)
  rw [hder.deriv]
  field_simp
  ring

/-- The film's absorption coefficient equals that of the groups plus a fraction of the difference between core and groups. The fraction is one over one plus the ratio of the total group volume to the core volume in a cage. -/
theorem absorption_coefficient_eq_group_value_add_core_excess (x g0 g1 w0 w1 : ℝ) (hx : 0 < x) (hg0 : 0 < g0) (hg1 : 0 < g1) (hw0 : 0 < w0)
    (hw1 : 0 < w1) :
    (g0 + x * g1) / (w0 + x * w1) = g1 / w1 + (g0 / w0 - g1 / w1) / (1 + x * w1 / w0) := by
  field_simp
  ring

/-- The derivative of the butyl halfway number with respect to the volume per cage of the film with 4 groups, at fixed volume for the film with 12, is eight times the 12-group volume divided by the square of the difference of the two volumes. -/
theorem deriv_butyl_halfway_number_wrt_four_group_volume (y1 y2 : ℝ) (hy1 : 0 < y1) (hy2 : 0 < y2) (hne : y2 - y1 ≠ 0) (hne1 : (y2 - y1) ^ 2 ≠ 0) :
    deriv (fun y1 ↦ 4 * (3 * y1 - y2) / (y2 - y1)) y1 = 8 * y2 / (y2 - y1) ^ 2 := by
  have hder : HasDerivAt (fun y1 ↦ 4 * (3 * y1 - y2) / (y2 - y1)) _ y1 :=
    ((((hasDerivAt_id' _).const_mul 3).sub_const y2).const_mul 4).fun_div ((hasDerivAt_id' _).const_sub y2) hne
  rw [hder.deriv]
  ring

end AbsorptionOfLightInFilmsOf
